import Mathlib

/-!
# Likelihood ratio for one time bin of a decaying spin signal

A charge sensor reads a double quantum dot. Its mean voltage is i1 for the triplet and i0 for the singlet, and the triplet may decay once to the singlet. The noise is white and Gaussian, with two-sided spectral density sv in both states. The record is cut into bins of width b.

In the first theorem, y is the voltage integrated over one bin, with variance sv·b. In the second, y is the normalised reading (bin-averaged voltage − i0)/(i1 − i0), fr is the fraction of the bin before the decay, and gg = (i1 − i0)²·b/sv. Linear interpolation of the integrated record gives the log-likelihood ratio gg·fr·(y − 1/2) for this fraction. Averaging the likelihood ratio over the Gaussian spread about the interpolation adds gg·fr·(1 − fr)/2 to the exponent; this is taken as given. All variables are assumed positive.
-/

open Real

namespace LikelihoodRatioForOneTimeBin

/-- For a bin with integrated voltage y, the ratio of the Gaussian weights with triplet mean i1·b and singlet mean i0·b, both of variance sv·b, equals exp{((i1 − i0)/sv)·(y − (i1 + i0)·b/2)}. -/
theorem triplet_to_singlet_gaussian_ratio_for_one_bin (i1 i0 sv b y : ℝ) (hi1 : 0 < i1) (hi0 : 0 < i0) (hsv : 0 < sv) (hb : 0 < b) (hy : 0 < y) :
    exp ((-(y - i1 * b) ^ 2) / (2 * sv * b) + (y - i0 * b) ^ 2 / (2 * sv * b)) = exp ((i1 - i0) / sv * (y - (i1 + i0) * b / 2)) := by
  grind

/-- For a bin with normalised reading y and a decay at fraction fr, the interpolated exponent gg·fr·(y − 1/2) and the spread correction gg·fr·(1 − fr)/2 add up to gg·(y·fr − fr²/2). -/
theorem interpolated_exponent_plus_spread_correction (y fr gg : ℝ) (hy : 0 < y) (hfr : 0 < fr) (hgg : 0 < gg) :
    gg * fr * (y - 1 / 2) + gg * fr * (1 - fr) / 2 = gg * (y * fr - fr ^ 2 / 2) := by
  ring

end LikelihoodRatioForOneTimeBin
